# With $m$ random sign vectors, the estimated trace per site of an $N$-site matrix has variance at most $2K/(mN)$ when every row's sum of squares is at most $K$

Take two sites, a real $2\times 2$ matrix $A$ and one random sign vector $s=(s_1,s_2)$, whose entries are independently $1$ or $-1$ with equal probability. Since $s_1^2=s_2^2=1$,

$$\frac{s^{T}As}{2}=\frac{A_{11}+A_{22}}{2}+\frac{A_{12}+A_{21}}{2}\,s_1s_2 .$$

The first term is the trace per site. The second averages to zero, because $s_1s_2$ is equally often $1$ and $-1$, and it is the only source of noise. The variance is therefore

$$\frac{(A_{12}+A_{21})^2}{4}\le\frac{A_{12}^2+A_{21}^2}{2}\le K,$$

if each row of $A$ has a sum of squares at most $K$.

For $N$ sites the same thing happens pair by pair. Contributions from different pairs are uncorrelated, so the variance of $s^TAs$ is at most $2\sum_{ij}A_{ij}^2\le 2NK$. Dividing the quadratic form by $N$ divides this by $N^2$ and leaves $2K/N$. Averaging over $m$ independent sign vectors gives $2K/(mN)$.

The row bound limits the total squared coupling of a site to the whole system. A short-range Hamiltonian with bounded matrix elements and a bounded number of neighbours satisfies it with $K$ independent of $N$. The matrix need not be symmetric.

In stochastic electronic-structure methods the result applies to the non-interacting energy per site, $\mathrm{Tr}(\rho H)/N$, for a fixed density matrix $\rho$ and one-particle Hamiltonian $H$ that are real matrices in a finite orthonormal basis with one orbital per site, with $A=\rho H$ obeying the row bound. It does not cover a self-consistent calculation in which $A$ itself depends on the random signs, nor errors in applying $A$ to a vector.

## Sign vectors as a finite sample space

The type `n` labels the sites of the physical system, so $N$ is `Fintype.card n`. The type `κ` labels the entries of a general sign vector, and `Ω` is a general finite sample space.

In Lean 4 with Mathlib:

```lean
import Mathlib

open Filter Topology

namespace StochasticTraceSelfAveraging

noncomputable section

variable {n κ Ω P : Type*} [Fintype n] [DecidableEq n] [Fintype κ] [DecidableEq κ]
  [Fintype Ω] [Fintype P]
```

All outcomes are equally likely, so an expectation value is a finite average,
$$\langle f\rangle=\frac{1}{|\Omega|}\sum_{\omega}f(\omega).$$

```lean
/-- Uniform average of `f` over a finite nonempty sample space. -/
def avg (f : Ω → ℝ) : ℝ := (∑ ω, f ω) / Fintype.card Ω
```

The variance is $\langle(f-\langle f\rangle)^2\rangle$. It is the exact variance over all outcomes, not an estimate from the spread of the $m$ values drawn in one run.

```lean
/-- Variance of `f` under the uniform distribution on a finite nonempty sample space. -/
def variance (f : Ω → ℝ) : ℝ := avg fun ω => (f ω - avg f) ^ 2
```

A sign vector is a function into `ℤˣ`, the set of integers with an integer inverse, which are $1$ and $-1$. The real number $s_i$ is `spin s i`.

```lean
/-- The random signs as a real vector with entries `1` and `-1`. -/
def spin (s : κ → ℤˣ) (i : κ) : ℝ := ((s i : ℤ) : ℝ)
```

For a matrix $M$ on `κ`, the sampled quantity is $s^TMs=\sum_{ij}s_iM_{ij}s_j$.

```lean
/-- The quadratic form `sᵀ M s` of a sign vector `s`. -/
def quad (M : Matrix κ κ ℝ) (s : κ → ℤˣ) : ℝ := dotProduct (spin s) (M.mulVec (spin s))
```

Its noise comes from the off-diagonal part $C_{ij}$, which equals $M_{ij}$ for $i\ne j$ and $0$ for $i=j$.

```lean
/-- The off-diagonal part of a matrix. -/
def coupling (M : Matrix κ κ ℝ) (i j : κ) : ℝ := if i = j then 0 else M i j
```

For several sign vectors, consider $m$ uncoupled copies of the system. Their joint matrix is block diagonal, $B_{(i,a),(j,b)}=\delta_{ab}A_{ij}$, where $a$ and $b$ number the copies.

```lean
/-- The matrix of `m` uncoupled copies of the system described by `A`. -/
def replicas (A : Matrix n n ℝ) (m : ℕ) : Matrix (n × Fin m) (n × Fin m) ℝ :=
  Matrix.blockDiagonal fun _ => A
```

The estimator uses one sign $s_{(i,a)}$ for each site $i$ and vector $a$:
$$T(s)=\frac1m\sum_{a}\frac{1}{N}\sum_{ij}s_{(i,a)}A_{ij}s_{(j,a)} .$$
A uniform choice among all $2^{mN}$ assignments makes the $m$ sign vectors independent and each of them uniform.

```lean
/-- The average of `sᵀ A s / N` over `m` sign vectors, for `m` and `N` positive;
vector number `a` has the entries `s (i, a)`. -/
def estimator (A : Matrix n n ℝ) (m : ℕ) (s : n × Fin m → ℤˣ) : ℝ :=
  (∑ a, quad A (fun i => s (i, a)) / Fintype.card n) / m
```

## Which products of signs survive the average

Whichever value $s_i$ takes, $s_i^2=1$. The proof checks the two cases.

```lean
omit [Fintype κ] [DecidableEq κ] in
/-- Each random sign squares to one. -/
theorem spin_mul_self (s : κ → ℤˣ) (i : κ) : spin s i * spin s i = 1 := by
  rcases Int.units_eq_one_or (s i) with h | h <;> simp [spin, h]
```

A constant $c$ averages to $|\Omega|\,c/|\Omega|=c$.

```lean
/-- On a nonempty sample space a constant is its own average. -/
theorem avg_const [Nonempty Ω] (c : ℝ) : avg (fun _ : Ω => c) = c := by
  rw [avg, Finset.sum_const, Finset.card_univ, nsmul_eq_mul]
  exact mul_div_cancel_left₀ _ (Nat.cast_ne_zero.mpr Fintype.card_ne_zero)
```

Averages are linear, $\langle\sum_p c_pf_p\rangle=\sum_pc_p\langle f_p\rangle$, by exchanging the two finite sums.

```lean
/-- The average of a linear combination is the linear combination of the averages. -/
theorem avg_linear (c : P → ℝ) (f : P → Ω → ℝ) :
    avg (fun ω => ∑ p, c p * f p ω) = ∑ p, c p * avg (f p) := by
  unfold avg
  rw [Finset.sum_comm, Finset.sum_div]
  refine Finset.sum_congr rfl fun p _ => ?_
  rw [← Finset.mul_sum, mul_div_assoc]
```

For $i\neq j$ the four-sign correlation is
$$\langle s_is_js_ks_l\rangle=\delta_{ki}\delta_{lj}+\delta_{kj}\delta_{li}.$$
If $(k,l)$ is $(i,j)$ or $(j,i)$, the signs pair up and the product is $1$. Otherwise at least one of the sites $i$ and $j$ is absent from $k,l$. Flipping the sign there reverses the product. The flip only permutes the sign vectors, so the sum over them equals its own negative and vanishes.

In the code, `flip` is this symmetry argument, and the case distinctions find the site to flip.

```lean
/-- For distinct sites `i` and `j`, the product of the signs at `i, j, k, l` averages to one if
the pair `k, l` is the pair `i, j` in either order, and to zero otherwise. -/
theorem avg_four {i j : κ} (hij : i ≠ j) (k l : κ) :
    avg (fun s : κ → ℤˣ => spin s i * spin s j * (spin s k * spin s l)) =
      (if (k, l) = (i, j) then 1 else 0) + (if (k, l) = (j, i) then 1 else 0) := by
  -- a function that is odd under the flip of one sign averages to zero
  have flip : ∀ (p : κ) (f : (κ → ℤˣ) → ℝ),
      (∀ s, f (Function.update s p (-s p)) = -f s) → avg f = 0 := by
    intro p f hf
    have hinv : Function.Involutive
        (fun s : κ → ℤˣ => Function.update s p (-s p)) := by
      intro s
      simp
    have h2 : ∑ s, f (Function.update s p (-s p)) = ∑ s, f s :=
      Equiv.sum_comp (hinv.toPerm _) f
    simp only [hf, Finset.sum_neg_distrib] at h2
    have h3 : ∑ s, f s = 0 := by linarith
    rw [avg, h3, zero_div]
  have h4 : ∀ s : κ → ℤˣ, spin s i * spin s j * (spin s i * spin s j) = 1 := fun s => by
    linear_combination (spin s j * spin s j) * spin_mul_self s i + spin_mul_self s j
  have h5 : ∀ s : κ → ℤˣ, spin s i * spin s j * (spin s j * spin s i) = 1 := fun s => by
    linear_combination h4 s
  by_cases h1 : k = i ∧ l = j
  · simp [h1.1, h1.2, h4, avg_const, hij]
  by_cases h2 : k = j ∧ l = i
  · simp [h2.1, h2.2, h5, avg_const, hij.symm]
  rw [if_neg (fun h => h1 (Prod.mk.inj h)), if_neg (fun h => h2 (Prod.mk.inj h)), add_zero]
  -- one of the sites `i`, `j` is not matched by `k` or `l`
  by_cases hi : k ≠ i ∧ l ≠ i
  · refine flip i _ fun s => ?_
    simp [spin, hij.symm, hi.1, hi.2]
  · have hj : k ≠ j ∧ l ≠ j :=
      ⟨fun h => hi ⟨fun h' => hij (h'.symm.trans h), fun h' => h2 ⟨h, h'⟩⟩,
        fun h => hi ⟨fun h' => h1 ⟨h', h⟩, fun h' => hij (h'.symm.trans h)⟩⟩
    refine flip j _ fun s => ?_
    simp [spin, hij, hj.1, hj.2]
```

## Mean and fluctuation of one quadratic form

Setting $k=l=i$ in the four-sign correlation gives $\langle s_is_j\rangle=0$ for $i\ne j$, while $\langle s_i^2\rangle=1$. Hence
$$\langle s^TMs\rangle=\sum_{ij}M_{ij}\delta_{ij}=\mathrm{Tr}\,M .$$
The statement `h` is the two-sign correlation, and `e` writes the quadratic form as a sum over pairs so that linearity applies.

```lean
/-- Over uniform sign vectors `sᵀ M s` averages to the trace of `M`. -/
theorem avg_quad (M : Matrix κ κ ℝ) : avg (quad M) = M.trace := by
  have h : ∀ i j, avg (fun s : κ → ℤˣ => spin s i * spin s j) = if i = j then 1 else 0 := by
    intro i j
    by_cases h : i = j
    · simp [h, spin_mul_self, avg_const]
    · simpa [spin_mul_self, h] using avg_four h i i
  have e : quad M = fun s => ∑ p : κ × κ, M p.1 p.2 * (spin s p.1 * spin s p.2) := by
    funext s
    simp only [quad, dotProduct, Matrix.mulVec, Finset.mul_sum, Fintype.sum_prod_type]
    refine Finset.sum_congr rfl fun i _ => Finset.sum_congr rfl fun j _ => ?_
    ring
  rw [e, avg_linear]
  simp only [h]
  simp [Fintype.sum_prod_type, Matrix.trace]
```

Subtracting the trace leaves $s^TMs-\mathrm{Tr}\,M=\sum_{ij}C_{ij}s_is_j$. Squaring and averaging gives
$$\sum_{ij}\sum_{kl}C_{ij}C_{kl}\langle s_is_js_ks_l\rangle=\sum_{i\ne j}\left(M_{ij}^2+M_{ij}M_{ji}\right).$$
From $(M_{ij}-M_{ji})^2\ge0$ follows $M_{ij}M_{ji}\le\frac12(M_{ij}^2+M_{ji}^2)$, so each term is at most $\frac32M_{ij}^2+\frac12M_{ji}^2$. Adding the non-negative diagonal terms and exchanging $i$ and $j$ in the second part gives the bound $2\sum_{ij}M_{ij}^2$.

Here `hq` removes the trace and `e` expands the square. The `calc` block carries out the estimate, with `nlinarith` supplying the inequality for each pair.

```lean
/-- The mean-square deviation of `sᵀ M s` from the trace of `M` is at most twice the sum of
the squared matrix elements. -/
theorem quad_fluctuation_le (M : Matrix κ κ ℝ) :
    avg (fun s => (quad M s - M.trace) ^ 2) ≤ 2 * ∑ i, ∑ j, M i j ^ 2 := by
  -- the noise comes from the off-diagonal elements only
  have hq : ∀ s, quad M s - M.trace =
      ∑ p : κ × κ, coupling M p.1 p.2 * (spin s p.1 * spin s p.2) := by
    intro s
    have h : ∀ i j, spin s i * (M i j * spin s j) =
        (if i = j then M i j else 0) + coupling M i j * (spin s i * spin s j) := by
      intro i j
      by_cases h : i = j
      · subst h
        simp only [coupling, ↓reduceIte]
        linear_combination M i i * spin_mul_self s i
      · simp only [coupling, if_neg h]
        ring
    simp only [quad, dotProduct, Matrix.mulVec, Finset.mul_sum, h, Finset.sum_add_distrib,
      Finset.sum_ite_eq, Finset.mem_univ, if_true, Matrix.trace, Matrix.diag_apply,
      Fintype.sum_prod_type, add_sub_cancel_left]
  have e : (fun s => (quad M s - M.trace) ^ 2) = fun s => ∑ r : (κ × κ) × (κ × κ),
      (coupling M r.1.1 r.1.2 * coupling M r.2.1 r.2.2) *
        (spin s r.1.1 * spin s r.1.2 * (spin s r.2.1 * spin s r.2.2)) := by
    funext s
    rw [hq, sq, Finset.sum_mul_sum]
    refine Eq.trans ?_ (Fintype.sum_prod_type _).symm
    refine Finset.sum_congr rfl fun p _ => Finset.sum_congr rfl fun q _ => ?_
    ring
  have ht : ∑ i, ∑ j, M j i ^ 2 = ∑ i, ∑ j, M i j ^ 2 := Finset.sum_comm
  rw [e, avg_linear, Fintype.sum_prod_type, Fintype.sum_prod_type]
  calc _ ≤ ∑ i, ∑ j, (3 / 2 * M i j ^ 2 + 1 / 2 * M j i ^ 2) := by
        refine Finset.sum_le_sum fun i _ => Finset.sum_le_sum fun j _ => ?_
        by_cases h : i = j
        · subst h
          simp only [coupling, ↓reduceIte, zero_mul, Finset.sum_const_zero]
          positivity
        · simp only [avg_four h, Prod.mk.eta, mul_add, Finset.sum_add_distrib, mul_ite,
            mul_one, mul_zero, Finset.sum_ite_eq', Finset.mem_univ, if_true]
          simp only [coupling, if_neg h, if_neg (Ne.symm h)]
          nlinarith [sq_nonneg (M i j - M j i)]
    _ = 2 * ∑ i, ∑ j, M i j ^ 2 := by
        simp only [Finset.sum_add_distrib, ← Finset.mul_sum]
        rw [ht]
        ring
```

## Many vectors on one system, one vector on many copies

Because $B$ does not couple different copies,
$$s^TBs=\sum_a\sum_{ij}s_{(i,a)}A_{ij}s_{(j,a)},\qquad T(s)=\frac{s^TBs}{mN}.$$
The moments of the $m$-vector estimator thus follow from those of a single quadratic form, with no separate calculation of correlations between vectors.

```lean
omit [DecidableEq n] in
/-- Averaging over `m` sign vectors on one system is the same as using a single sign vector on
`m` uncoupled copies of it. -/
theorem estimator_eq_replicas (A : Matrix n n ℝ) (m : ℕ) (s : n × Fin m → ℤˣ) :
    estimator A m s = quad (replicas A m) s / (m * Fintype.card n) := by
  have h : quad (replicas A m) s = ∑ a, quad A (fun i => s (i, a)) := by
    simp only [quad, replicas, dotProduct, Matrix.mulVec, Fintype.sum_prod_type,
      Matrix.blockDiagonal_apply]
    refine Finset.sum_comm.trans ?_
    refine Finset.sum_congr rfl fun a _ => Finset.sum_congr rfl fun i _ => ?_
    simp [spin]
  rw [h, estimator, ← Finset.sum_div, div_div, mul_comm (Fintype.card n : ℝ)]
```

## The variance bound for $N$ sites and $m$ vectors

The copies have $\mathrm{Tr}\,B=m\,\mathrm{Tr}\,A$, so
$$\langle T\rangle=\frac{m\,\mathrm{Tr}\,A}{mN}=\frac{\mathrm{Tr}\,A}{N}.$$
Each row of $B$ is a row of $A$ padded with zeros and obeys the same bound $K$. There are $mN$ rows, hence
$$\mathrm{Var}\,T=\frac{\langle(s^TBs-\mathrm{Tr}\,B)^2\rangle}{(mN)^2}\le\frac{2\,mN\,K}{(mN)^2}=\frac{2K}{mN}.$$

The theorem states both the mean and the bound, the latter as $mN\,\mathrm{Var}\,T\le2K$. The hypothesis `hK` is the row bound, `[Nonempty n]` says $N\ge1$, and `hm` says $m\ge1$. For $N=1$ the true variance is zero, since $s_1^2A_{11}=A_{11}$.

In the proof, `hmean` gives the mean and `e2` rescales the squared deviation. Then `hrow` and `hsum` bound the squared elements of $B$, and `hV` is the fluctuation bound applied to $B$.

```lean
/-- Let every row of `A` have a sum of squares at most `K`. With at least one site and one sign
vector, the estimator has mean `Tr A / N`, and `m N` times its variance is at most `2 K`. -/
theorem stochastic_trace_variance [Nonempty n] (A : Matrix n n ℝ) {K : ℝ}
    (hK : ∀ i, ∑ j, A i j ^ 2 ≤ K) {m : ℕ} (hm : 0 < m) :
    avg (estimator A m) = A.trace / Fintype.card n ∧
      m * Fintype.card n * variance (estimator A m) ≤ 2 * K := by
  have hm' : (0 : ℝ) < m := Nat.cast_pos.mpr hm
  have hN : (0 : ℝ) < Fintype.card n := Nat.cast_pos.mpr Fintype.card_pos
  have ht : (replicas A m).trace = m * A.trace := by
    simp [replicas, Matrix.trace_blockDiagonal]
  have hs : ∀ (c : ℝ) (f : (n × Fin m → ℤˣ) → ℝ), avg (fun s => c * f s) = c * avg f := by
    intro c f
    unfold avg
    rw [← Finset.mul_sum, mul_div_assoc]
  have e : estimator A m =
      fun s => (1 / (m * Fintype.card n : ℝ)) * quad (replicas A m) s := by
    funext s
    rw [estimator_eq_replicas, one_div_mul_eq_div]
  have hmean : avg (estimator A m) = A.trace / Fintype.card n := by
    rw [e, hs, avg_quad, ht]
    field_simp
  refine ⟨hmean, ?_⟩
  have e2 : (fun s => (estimator A m s - A.trace / Fintype.card n) ^ 2) = fun s =>
      (1 / (m * Fintype.card n : ℝ)) ^ 2 *
        (quad (replicas A m) s - (replicas A m).trace) ^ 2 := by
    funext s
    rw [← mul_pow, estimator_eq_replicas, ht]
    congr 1
    field_simp
  -- the uncoupled copies obey the same row bound
  have hrow : ∀ p, ∑ q, replicas A m p q ^ 2 ≤ K := fun p => by
    simpa [replicas, Matrix.blockDiagonal_apply, Fintype.sum_prod_type, ite_pow] using hK p.1
  have hsum : ∑ p, ∑ q, replicas A m p q ^ 2 ≤ Fintype.card n * m * K :=
    (Finset.sum_le_sum fun p _ => hrow p).trans_eq (by simp)
  have hV := quad_fluctuation_le (replicas A m)
  have hdiv : ∀ V : ℝ, m * Fintype.card n * ((1 / (m * Fintype.card n : ℝ)) ^ 2 * V) =
      V / (m * Fintype.card n) := by
    intro V
    field_simp
  rw [variance, hmean, e2, hs, hdiv, div_le_iff₀ (by positivity)]
  linarith
```

## Self-averaging as the system grows

Now take a sequence of matrices $A_N$, where the index $N=0,1,2,\dots$ belongs to a system of $N+1$ sites. If one constant $K$ bounds the rows of all of them and $m\ge1$ is fixed, then
$$0\le\mathrm{Var}\,T_N\le\frac{2K}{m}\,\frac{1}{N+1}\longrightarrow0 .$$
A fixed number of sign vectors therefore determines the trace per site with a statistical error that vanishes in large systems. The bound on the standard deviation falls as $1/\sqrt{N+1}$. This concerns the intensive quantity: for the total trace, the corresponding variance bound is $2K(N+1)/m$, which grows with the system.

The matrices need not be related to one another beyond the common row bound. The proof squeezes the variance between zero and the right-hand side above.

```lean
/-- Self-averaging: for growing systems whose rows all have a sum of squares at most `K`, and a
fixed positive number of sign vectors, the variance of the estimated trace per site tends to
zero. -/
theorem self_averaging (A : ∀ N : ℕ, Matrix (Fin (N + 1)) (Fin (N + 1)) ℝ) {K : ℝ}
    (hK : ∀ N i, ∑ j, A N i j ^ 2 ≤ K) {m : ℕ} (hm : 0 < m) :
    Tendsto (fun N => variance (estimator (A N) m)) atTop (𝓝 0) := by
  have hm' : (0 : ℝ) < m := Nat.cast_pos.mpr hm
  have hlim : Tendsto (fun N : ℕ => 2 * K / m * (1 / ((N : ℝ) + 1))) atTop (𝓝 0) := by
    simpa using (tendsto_one_div_add_atTop_nhds_zero_nat (𝕜 := ℝ)).const_mul (2 * K / m)
  refine squeeze_zero (fun N => ?_) (fun N => ?_) hlim
  · exact div_nonneg (Finset.sum_nonneg fun s _ => sq_nonneg _) (Nat.cast_nonneg _)
  · have h := (stochastic_trace_variance (A N) (hK N) hm).2
    rw [Fintype.card_fin] at h
    push_cast at h
    rw [div_mul_div_comm, le_div_iff₀ (by positivity)]
    linarith

end

end StochasticTraceSelfAveraging
```

```lean
#print axioms StochasticTraceSelfAveraging.stochastic_trace_variance
#print axioms StochasticTraceSelfAveraging.self_averaging
```

```
'StochasticTraceSelfAveraging.stochastic_trace_variance' depends on axioms: [propext, Classical.choice, Quot.sound]
'StochasticTraceSelfAveraging.self_averaging' depends on axioms: [propext, Classical.choice, Quot.sound]
```
